# The staggered moment of a Hubbard dimer after a Néel quench is a weighted sum of two cosines

The model needs a sign convention for its fermionic basis states. Here the creation operators of site 1 stand to the left of those of site 2, and on a doubly occupied site ↑ stands to the left of ↓. With one electron of each spin, the ordered basis is $|\!\uparrow,\downarrow\rangle,\ |\!\downarrow,\uparrow\rangle,\ |\!\uparrow\downarrow,0\rangle,\ |0,\uparrow\downarrow\rangle$: two covalent states, then two ionic ones. The hopping elements from the two covalent states then have opposite signs, so the covalent singlet is $(1,-1,0,0)/\sqrt2$.

```lean
import Mathlib

open Matrix

namespace HubbardDimerNeelQuench

noncomputable section
```

The Hamiltonian $H$ has real hopping $t$ and on-site repulsion $U$, of either sign, with $\hbar=1$.

```lean
/-- The Hubbard dimer with hopping `t` and repulsion `U`, in the basis
`|↑,↓⟩, |↓,↑⟩, |↑↓,0⟩, |0,↑↓⟩`. -/
def hamiltonian (U t : ℝ) : Matrix (Fin 4) (Fin 4) ℂ :=
  !![0, 0, -(t : ℂ), -(t : ℂ); 0, 0, (t : ℂ), (t : ℂ);
    -(t : ℂ), (t : ℂ), (U : ℂ), 0; -(t : ℂ), (t : ℂ), 0, (U : ℂ)]
```

Two abbreviations are used throughout: the energy $W=\sqrt{U^2+16t^2}$ (`gap`) and the number $D=(1-U/W)/2$ (`weight`). For $t\neq0$, $W$ is the distance between the two singlet levels that occur in the Néel state, not the lowest excitation energy of the dimer, and $D$ is the ionic probability in the lowest singlet eigenstate.

```lean
/-- The energy `W = √(U² + 16t²)`. -/
def gap (U t : ℝ) : ℝ := Real.sqrt (U ^ 2 + 16 * t ^ 2)

/-- The weight `D = (1 - U/W)/2`. -/
def weight (U t : ℝ) : ℝ := (1 - U / gap U t) / 2
```

The system starts in the Néel state and evolves as $\psi(s)=e^{-isH}(1,0,0,0)^T$, with the full matrix exponential.

```lean
/-- The Néel state `|↑,↓⟩`. -/
def neel : Fin 4 → ℂ := ![1, 0, 0, 0]

/-- The Néel state evolved for time `s` under the dimer Hamiltonian. -/
def evolved (U t s : ℝ) : Fin 4 → ℂ :=
  NormedSpace.exp ((-(Complex.I * s)) • hamiltonian U t) *ᵥ neel
```

The observable $M=\mathrm{diag}(1,-1,0,0)$ is half the difference of the two site moments $n_\uparrow-n_\downarrow$. Its expectation $\psi^\dagger M\psi$ is kept as a complex number, so an equation with a real right-hand side also says that the imaginary part vanishes.

```lean
/-- The staggered moment, `+1` on `|↑,↓⟩`, `-1` on `|↓,↑⟩` and `0` on the ionic states. -/
def staggered : Matrix (Fin 4) (Fin 4) ℂ := Matrix.diagonal ![1, -1, 0, 0]

/-- The expectation value of the staggered moment at time `s` after the quench. -/
def moment (U t s : ℝ) : ℂ := star (evolved U t s) ⬝ᵥ (staggered *ᵥ evolved U t s)
```

Finally, write $p_E=e^{-iEs}$ (`phase`), $E_\mp=(U\mp W)/2$, and $g=(1-D)\,p_{E_-}+D\,p_{E_+}$ (`returnAmplitude`). The name refers to the covalent singlet, whose return amplitude is $g$; that of the Néel state is $(1+g)/2$, the first component in (e).

```lean
/-- The phase factor `exp(-iEs)` of a level of energy `E`. -/
def phase (E s : ℝ) : ℂ := Complex.exp (-(Complex.I * s) * E)

/-- The sum of the phase factors of energies `(U ∓ W)/2` with weights `1 - D` and `D`. -/
def returnAmplitude (U t s : ℝ) : ℂ :=
  ((1 - weight U t : ℝ) : ℂ) * phase ((U - gap U t) / 2) s
    + (weight U t : ℂ) * phase ((U + gap U t) / 2) s
```

The results give exact reference values for time-propagation codes, for a closed two-site system with constant $U$ and $t$.

## (a) A matrix exponential acting on an eigenvector

**Task.** Let $Av=\mu v$ for a complex $4\times4$ matrix $A$. Show that $e^Av=e^\mu v$.

**Solution.** By induction, $A^kv=\mu^kv$: the step is $A^{k+1}v=A^k(\mu v)=\mu^{k+1}v$. Therefore
$$e^Av=\sum_k\frac{A^kv}{k!}=\sum_k\frac{\mu^k}{k!}v=e^\mu v.$$
In the proof, `hp` is the induction. Multiplying a matrix by the fixed vector $v$ is a continuous operation, which carries the matrix series over to the vector (`h2`), and uniqueness of the sum identifies it with the scalar series (`h3`). The vector $v$ may be zero, which is useful in (e) at $t=0$.

```lean
/-- The exponential of a matrix multiplies an eigenvector by the exponential of its eigenvalue. -/
theorem exp_mulVec_of_eigen (A : Matrix (Fin 4) (Fin 4) ℂ) (v : Fin 4 → ℂ) (μ : ℂ)
    (h : A *ᵥ v = μ • v) : NormedSpace.exp A *ᵥ v = Complex.exp μ • v := by
  have hp : ∀ k : ℕ, A ^ k *ᵥ v = μ ^ k • v := by
    intro k
    induction k with
    | zero => simp
    | succ k ih =>
      rw [pow_succ A k, ← Matrix.mulVec_mulVec, h, Matrix.mulVec_smul, ih, smul_smul,
        pow_succ' μ k]
  have hA : HasSum (fun k : ℕ => ((k.factorial : ℂ)⁻¹) • A ^ k) (NormedSpace.exp A) := by
    let : NormedRing (Matrix (Fin 4) (Fin 4) ℂ) := Matrix.linftyOpNormedRing
    let : NormedAlgebra ℂ (Matrix (Fin 4) (Fin 4) ℂ) := Matrix.linftyOpNormedAlgebra
    exact NormedSpace.exp_series_hasSum_exp' (𝕂 := ℂ) A
  have hμ : HasSum (fun k : ℕ => ((k.factorial : ℂ)⁻¹) • μ ^ k) (Complex.exp μ) := by
    rw [Complex.exp_eq_exp_ℂ]
    exact NormedSpace.exp_series_hasSum_exp' (𝕂 := ℂ) μ
  have hc : Continuous (fun M : Matrix (Fin 4) (Fin 4) ℂ => M *ᵥ v) :=
    continuous_id.matrix_mulVec continuous_const
  -- apply the exponential series to the vector term by term
  have h2 : HasSum (fun k : ℕ => (((k.factorial : ℂ)⁻¹) • A ^ k) *ᵥ v)
      (NormedSpace.exp A *ᵥ v) :=
    hA.map (AddMonoidHom.mk' (fun M : Matrix (Fin 4) (Fin 4) ℂ => M *ᵥ v)
      (fun M N => Matrix.add_mulVec M N v)) hc
  have h3 := hμ.smul_const v
  simp only [Matrix.smul_mulVec, hp, smul_smul] at h2
  simp only [smul_eq_mul] at h3
  exact h2.unique h3
```

## (b) Time evolution of an energy eigenstate

**Task.** For real $E$ with $Hv=Ev$, show that $e^{-isH}v=e^{-iEs}v$.

**Solution.** Multiplying the eigenvalue equation by $-is$ gives $(-isH)v=(-isE)v$. Now apply (a) with $A=-isH$ and $\mu=-isE$, as the code does.

```lean
/-- An eigenstate of the dimer of energy `E` evolves by the phase factor `exp(-iEs)`. -/
theorem evolve_eigen (U t s E : ℝ) (v : Fin 4 → ℂ)
    (h : hamiltonian U t *ᵥ v = (E : ℂ) • v) :
    NormedSpace.exp ((-(Complex.I * s)) • hamiltonian U t) *ᵥ v = phase E s • v := by
  apply exp_mulVec_of_eigen
  rw [Matrix.smul_mulVec, h, smul_smul]
```

## (c) Reducing the singlet problem to two equations

**Task.** Suppose $-2tb=Ea$ and $-2ta+Ub=Eb$. Show that $H(a,-a,b,b)^T=E(a,-a,b,b)^T$.

**Solution.** The rows of the product are
$$-2tb=Ea,\qquad 2tb=-Ea,\qquad -2ta+Ub=Eb,$$
and the fourth row repeats the third. Lean splits the vector equation into its components with `fin_cases` and closes each with a multiple of one hypothesis.

```lean
/-- The dimer Hamiltonian multiplies the vector `(a, -a, b, b)` by `E` if `-2tb = Ea` and `-2ta + Ub
= Eb`. -/
theorem singlet_eigen (U t : ℝ) (E a b : ℂ) (h1 : -(2 * t * b) = E * a)
    (h3 : -(2 * t * a) + U * b = E * b) :
    hamiltonian U t *ᵥ ![a, -a, b, b] = E • ![a, -a, b, b] := by
  ext i
  fin_cases i <;> simp [hamiltonian, Matrix.mulVec, dotProduct, Fin.sum_univ_succ]
  all_goals first
    | linear_combination h1
    | linear_combination (-1 : ℂ) * h1
    | linear_combination h3
```

## (d) Ratios of the couplings to W

**Task.** Show that
$$\frac UW W=U,\qquad \frac tW W=t,\qquad U\frac UW+16t\frac tW=W.$$

**Solution.** If $W\neq0$, the first two follow by cancellation, and the third is $(U^2+16t^2)/W=W^2/W=W$. If $W=0$, then $U^2+16t^2=0$ forces $U=t=0$; Lean sets $0/0=0$, so all three equations read $0=0$. The proof makes the same case distinction, and the later formulas therefore need no condition on the couplings.

```lean
/-- The relations `(U/W)W = U`, `(t/W)W = t` and `U(U/W) + 16t(t/W) = W`. -/
theorem gap_relations (U t : ℝ) : U / gap U t * gap U t = U ∧ t / gap U t * gap U t = t ∧
    U * (U / gap U t) + 16 * t * (t / gap U t) = gap U t := by
  have hsq : gap U t ^ 2 = U ^ 2 + 16 * t ^ 2 := Real.sq_sqrt (by positivity)
  by_cases h : gap U t = 0
  · -- a vanishing W forces both couplings to vanish
    rw [h] at hsq
    have hU : U = 0 := (pow_eq_zero_iff two_ne_zero).mp
      (by nlinarith [sq_nonneg U, sq_nonneg t])
    have ht : t = 0 := (pow_eq_zero_iff two_ne_zero).mp
      (by nlinarith [sq_nonneg U, sq_nonneg t])
    rw [h, hU, ht]
    simp
  · refine ⟨div_mul_cancel₀ _ h, div_mul_cancel₀ _ h, ?_⟩
    field_simp
    linarith [hsq]
```

## (e) The evolved state in closed form

**Task.** Show that
$$\psi(s)=\Big(\frac{1+g}2,\ \frac{1-g}2,\ f,\ f\Big)^T,\qquad f=\frac tW\,(p_{E_-}-p_{E_+}).$$

**Solution.** Put $u=U/W$ and $\tau=t/W$, and split the Néel state into
$$\begin{aligned}(1,0,0,0)={}&(\tfrac12,\tfrac12,0,0)+(\tfrac{1+u}4,-\tfrac{1+u}4,\tau,\tau)\\&+(\tfrac{1-u}4,-\tfrac{1-u}4,-\tau,-\tau).\end{aligned}$$
The first part is a triplet, and $H$ annihilates it. For the second part, (c) with $E=E_-$ asks for two equations. By (d), $uW=U$ and $Uu-W=-16t\tau$, so
$$\frac{(U-W)(1+u)}8=\frac{Uu-W}8=-2t\tau.$$
Also $U\tau=ut$ and $W\tau=t$, so $(U+W)\tau=t(1+u)$, which rearranges to
$$-\frac{t(1+u)}2+U\tau=\frac{U-W}2\,\tau.$$
For the third part, with $E=E_+$, the corresponding equations are
$$\frac{(U+W)(1-u)}8=\frac{W-Uu}8=2t\tau,\qquad -\frac{t(1-u)}2-U\tau=-\frac{U+W}2\,\tau,$$
the second because $(U-W)\tau=-t(1-u)$.

By (b), the three parts acquire the factors $1$, $p_{E_-}$ and $p_{E_+}$. Since $1-D=(1+u)/2$ and $D=(1-u)/2$, the first component is $\frac12+\frac g2$, the second is $\frac12-\frac g2$, and the ionic ones are $f$.

The parts are not normalised. For $W\neq0$ their squared norms, $\frac12$, $\frac{1-D}2$ and $\frac D2$, are the probabilities of the three components in the Néel state.

In the code, `hdec` is the splitting, `e0`, `e1` and `e2` evolve its parts, and `c1`, `c2` and `c3` are the relations from (d).

```lean
/-- The evolved Néel state in closed form: covalent amplitudes `(1 ± g)/2`, with `g` the weighted
sum of phase factors `returnAmplitude U t s`, and two equal ionic amplitudes. -/
theorem evolved_eq (U t s : ℝ) : evolved U t s =
    ![(1 + returnAmplitude U t s) / 2, (1 - returnAmplitude U t s) / 2,
      (t : ℂ) / gap U t * (phase ((U - gap U t) / 2) s - phase ((U + gap U t) / 2) s),
      (t : ℂ) / gap U t * (phase ((U - gap U t) / 2) s - phase ((U + gap U t) / 2) s)] := by
  obtain ⟨r1, r2, r3⟩ := gap_relations U t
  obtain ⟨u, hu⟩ : ∃ u : ℂ, u = (U : ℂ) / gap U t := ⟨_, rfl⟩
  obtain ⟨τ, hτ⟩ : ∃ τ : ℂ, τ = (t : ℂ) / gap U t := ⟨_, rfl⟩
  have c1 : u * gap U t = U := by rw [hu]; exact_mod_cast r1
  have c2 : τ * gap U t = t := by rw [hτ]; exact_mod_cast r2
  have c3 : U * u + 16 * t * τ = gap U t := by rw [hu, hτ]; exact_mod_cast r3
  have hD : (weight U t : ℂ) = (1 - u) / 2 := by rw [hu, weight]; push_cast; ring
  -- the triplet part and the two singlet parts of the Néel state
  have e0 := evolve_eigen U t s 0 ![1 / 2, 1 / 2, 0, 0] (by
    ext i
    fin_cases i <;> simp [hamiltonian, Matrix.mulVec, dotProduct, Fin.sum_univ_succ])
  have e1 := evolve_eigen U t s ((U - gap U t) / 2) _
    (singlet_eigen U t _ ((1 + u) / 4) τ
      (by push_cast; linear_combination (-1 / 8 : ℂ) * c3 + (1 / 8 : ℂ) * c1)
      (by push_cast; linear_combination (1 / 2 : ℂ) * (1 + u) * c2 - (1 / 2 : ℂ) * τ * c1))
  have e2 := evolve_eigen U t s ((U + gap U t) / 2) _
    (singlet_eigen U t _ ((1 - u) / 4) (-τ)
      (by push_cast; linear_combination (1 / 8 : ℂ) * c3 + (1 / 8 : ℂ) * c1)
      (by push_cast; linear_combination (1 / 2 : ℂ) * (1 - u) * c2 + (1 / 2 : ℂ) * τ * c1))
  have h0 : phase 0 s = 1 := by simp [phase]
  have hdec : neel = ![1 / 2, 1 / 2, 0, 0] + (![(1 + u) / 4, -((1 + u) / 4), τ, τ]
      + ![(1 - u) / 4, -((1 - u) / 4), -τ, -τ]) := by
    ext i
    fin_cases i <;> simp [neel] <;> ring
  rw [evolved, hdec, Matrix.mulVec_add, Matrix.mulVec_add, e0, e1, e2, h0, one_smul, ← hτ,
    returnAmplitude, Complex.ofReal_sub, Complex.ofReal_one, hD]
  generalize phase ((U - gap U t) / 2) s = x
  generalize phase ((U + gap U t) / 2) s = y
  ext i
  fin_cases i <;> simp <;> ring
```

## (f) The real part of a phase factor

**Task.** Show that $\operatorname{Re}e^{-iEs}=\cos(Es)$.

**Solution.** Euler's formula gives $e^{-iEs}=\cos(Es)-i\sin(Es)$. Lean writes the exponent as a real number times $i$ and uses that cosine is even.

```lean
/-- The real part of the phase factor `exp(-iEs)` is `cos(Es)`. -/
theorem phase_re (E s : ℝ) : (phase E s).re = Real.cos (E * s) := by
  have h : -(Complex.I * s) * E = ((-(E * s) : ℝ) : ℂ) * Complex.I := by push_cast; ring
  rw [phase, h, Complex.exp_ofReal_mul_I_re, Real.cos_neg]
```

## (g) The staggered moment at time s

**Task.** Show that for all real $U$, $t$ and $s$
$$\psi^\dagger M\psi=(1-D)\cos\frac{(U-W)s}2+D\cos\frac{(U+W)s}2.$$

**Solution.** Only the covalent amplitudes contribute:
$$\psi^\dagger M\psi=\frac{|1+g|^2-|1-g|^2}4=\operatorname{Re}g.$$
By (f), $\operatorname{Re}g$ is the right-hand side.

As an example, take $U=3$ and $t=1$. Then $W=5$ and $D=\frac15$, and the moment is $0.8\cos s+0.2\cos4s$. At $s=\pi$ it is $-0.6$. The state from (e) agrees: $g=-0.6$ gives covalent amplitudes $0.2$ and $0.8$, with $0.04-0.64=-0.6$.

In the proof, `hre` computes $\operatorname{Re}g$, and `hg` supplies $g+\bar g=2\operatorname{Re}g$ for the difference of probabilities.

```lean
/-- After a quench from the Néel state the staggered moment of the Hubbard dimer is
`(1-D) cos((U-W)s/2) + D cos((U+W)s/2)`. -/
theorem neel_quench (U t s : ℝ) : moment U t s =
    (((1 - weight U t) * Real.cos ((U - gap U t) * s / 2)
      + weight U t * Real.cos ((U + gap U t) * s / 2) : ℝ) : ℂ) := by
  have hre : (returnAmplitude U t s).re = (1 - weight U t) * Real.cos ((U - gap U t) * s / 2)
      + weight U t * Real.cos ((U + gap U t) * s / 2) := by
    rw [returnAmplitude, Complex.add_re, Complex.re_ofReal_mul, Complex.re_ofReal_mul,
      phase_re, phase_re, div_mul_eq_mul_div, div_mul_eq_mul_div]
  rw [← hre, moment, evolved_eq]
  generalize returnAmplitude U t s = g
  -- the difference of the two covalent probabilities is the real part of g
  have hg := Complex.add_conj g
  push_cast at hg
  simp [staggered, Matrix.mulVec_diagonal, dotProduct, Fin.sum_univ_succ]
  have h2 : (starRingEnd ℂ) 2 = 2 := map_ofNat _ 2
  have h2i : ((starRingEnd ℂ) 2)⁻¹ = 1 / 2 := by
    rw [h2]
    norm_num
  linear_combination (1 / 2 : ℂ) * hg + (g + (starRingEnd ℂ) g) * h2i
```

## (h) The moment in product form

**Task.** Show that the moment is also
$$\cos\frac{Us}2\cos\frac{Ws}2+\frac UW\sin\frac{Us}2\sin\frac{Ws}2.$$

**Solution.** Let $\alpha=Us/2$ and $\beta=Ws/2$. The addition theorems turn $(1-D)\cos(\alpha-\beta)+D\cos(\alpha+\beta)$ into $\cos\alpha\cos\beta+(1-2D)\sin\alpha\sin\beta$, and $1-2D=U/W$. The code rewrites the two angles and applies the same theorems.

```lean
/-- The staggered moment in terms of products of cosines and of sines with the frequencies `U/2` and
`W/2`. -/
theorem neel_quench_beat (U t s : ℝ) : moment U t s =
    ((Real.cos (U * s / 2) * Real.cos (gap U t * s / 2)
      + U / gap U t * (Real.sin (U * s / 2) * Real.sin (gap U t * s / 2)) : ℝ) : ℂ) := by
  rw [neel_quench]
  congr 1
  rw [show (U - gap U t) * s / 2 = U * s / 2 - gap U t * s / 2 by ring,
    show (U + gap U t) * s / 2 = U * s / 2 + gap U t * s / 2 by ring,
    Real.cos_sub, Real.cos_add, weight]
  ring
```

## (i) The noninteracting dimer

**Task.** Show that for $U=0$ the moment is $\cos(2ts)$.

**Solution.** Here $W=\sqrt{16t^2}=4|t|$. The sine term in (h) vanishes and leaves $\cos(2|t|s)=\cos(2ts)$. Lean treats the two signs of $t$ separately.

```lean
/-- Without repulsion the staggered moment oscillates as `cos(2ts)`. -/
theorem neel_quench_free (t s : ℝ) : moment 0 t s = ((Real.cos (2 * t * s) : ℝ) : ℂ) := by
  have hW : gap 0 t = |4 * t| := by
    rw [gap, ← Real.sqrt_sq_eq_abs]
    congr 1
    ring
  have hc : Real.cos (gap 0 t * s / 2) = Real.cos (2 * t * s) := by
    rw [hW]
    rcases abs_choice (4 * t) with h | h
    · rw [h, show 4 * t * s / 2 = 2 * t * s by ring]
    · rw [h, show -(4 * t) * s / 2 = -(2 * t * s) by ring, Real.cos_neg]
  rw [neel_quench_beat, hc]
  simp
```

## (j) Times at which the moment returns

**Task.** Let $t\neq0$. Show that the moment equals $1$ if and only if
$$\cos\frac{(U-W)s}2=1\quad\text{and}\quad\cos\frac{(U+W)s}2=1.$$

**Solution.** Since $t\neq0$, we have $W>|U|$, hence $-1<U/W<1$ and $0<D<1$. The moment is thus an average of two cosines with strictly positive weights. Neither cosine exceeds $1$, so if one were smaller, the average would be smaller than $1$ too. Conversely, two cosines equal to $1$ average to $1$. In the code, `hD0` and `hD1` are the positive weights, and `nlinarith` derives the contradiction for each cosine.

Without hopping the equivalence can fail. For $t=0$, $U=1$ and $s=\pi$, one finds $W=1$ and $D=0$, so the moment is $\cos0=1$, while the second cosine is $\cos\pi=-1$.

```lean
/-- With hopping present, the staggered moment equals its initial value `1` exactly at the times
when both cosines equal `1`. -/
theorem neel_revival_iff (U t s : ℝ) (ht : t ≠ 0) : moment U t s = 1 ↔
    Real.cos ((U - gap U t) * s / 2) = 1 ∧ Real.cos ((U + gap U t) * s / 2) = 1 := by
  have ht2 : 0 < t ^ 2 := by positivity
  have hW : 0 < gap U t := Real.sqrt_pos.mpr (by positivity)
  have hsq : gap U t ^ 2 = U ^ 2 + 16 * t ^ 2 := Real.sq_sqrt (by positivity)
  -- hopping makes both weights strictly positive
  have hlt : |U| < gap U t := abs_lt_of_sq_lt_sq (by linarith) hW.le
  have hu1 : U / gap U t < 1 := (div_lt_iff₀ hW).mpr (by linarith [(abs_lt.mp hlt).2])
  have hu2 : -1 < U / gap U t := (lt_div_iff₀ hW).mpr (by linarith [(abs_lt.mp hlt).1])
  have hD0 : 0 < weight U t := by unfold weight; linarith
  have hD1 : 0 < 1 - weight U t := by unfold weight; linarith
  have b1 := Real.cos_le_one ((U - gap U t) * s / 2)
  have b2 := Real.cos_le_one ((U + gap U t) * s / 2)
  rw [neel_quench, Complex.ofReal_eq_one]
  constructor
  · intro h
    constructor
    · by_contra hne
      have hl := lt_of_le_of_ne b1 hne
      nlinarith [mul_pos hD1 (sub_pos.mpr hl), mul_nonneg hD0.le (sub_nonneg.mpr b2)]
    · by_contra hne
      have hl := lt_of_le_of_ne b2 hne
      nlinarith [mul_pos hD0 (sub_pos.mpr hl), mul_nonneg hD1.le (sub_nonneg.mpr b1)]
  · rintro ⟨h1, h2⟩
    rw [h1, h2]
    ring

end

end HubbardDimerNeelQuench
```

```lean
#print axioms HubbardDimerNeelQuench.neel_quench
#print axioms HubbardDimerNeelQuench.neel_quench_free
#print axioms HubbardDimerNeelQuench.neel_revival_iff
```

```
'HubbardDimerNeelQuench.neel_quench' depends on axioms: [propext, Classical.choice, Quot.sound]
'HubbardDimerNeelQuench.neel_quench_free' depends on axioms: [propext, Classical.choice, Quot.sound]
'HubbardDimerNeelQuench.neel_revival_iff' depends on axioms: [propext, Classical.choice, Quot.sound]
```
